import Mathlib

/-!
# Fast electrons in a crystal: relativistic coupling to the potential and excitation errors of a systematic row

An electron of rest mass ms and charge −es crosses a crystal plate, obeying the spinless Klein–Gordon equation. Here cs is the speed of light, hs the reduced Planck constant, y the relativistic factor γ and ph the electrostatic potential. Wave vectors carry no factor 2π, so the local squared wave number is ((y·ms·cs² + es·ph)² − ms²·cs⁴)/(2π·hs·cs)².

In symmetric Laue geometry, a row of reflections n·g lies in the plane of the plate; n is the order and gs = |g| is the inverse plane spacing. The excitation error s of n·g is defined by 2Ks = |k_t|² − |k_t + n·g|², with K the wave number in the mean crystal potential and k_t the tangential part of the incident wave vector. At the Bragg condition for 2g, the component of k_t along g is −gs.
-/

open Real

namespace FastElectronsInACrystalRelativistic

/-- The derivative of the local squared wave number with respect to the electrostatic potential, at zero potential, is y·ms·es/(2π²·hs²): the relativistic factor times a constant independent of the electron's energy. -/
theorem potential_coupling_proportional_to_gamma (y ms cs hs es : ℝ) (hy : 0 < y) (hms : 0 < ms) (hcs : 0 < cs) (hhs : 0 < hs)
    (hes : 0 < es) :
    deriv (fun ph ↦ ((y * ms * cs ^ 2 + es * ph) ^ 2 - ms ^ 2 * cs ^ 4) / (2 * π * hs * cs) ^ 2) 0 = y * ms * es / (2 * π ^ 2 * hs ^ 2) := by
  have hder : HasDerivAt (fun ph ↦ ((y * ms * cs ^ 2 + es * ph) ^ 2 - ms ^ 2 * cs ^ 4) / (2 * π * hs * cs) ^ 2) _ 0 :=
    (((((hasDerivAt_id' _).const_mul es).const_add (y * ms * cs ^ 2)).fun_pow 2).sub_const (ms ^ 2 * cs ^ 4)).div_const ((2 * π * hs * cs) ^ 2)
  rw [hder.deriv]
  field_simp
  ring

/-- At the Bragg condition for 2g, the quantity 2Ks = gs² − (−gs + n·gs)² for the reflection of order n > 0 equals n(2 − n)·gs². -/
theorem excitation_error_at_second_order_bragg_condition (gs n : ℝ) (hgs : 0 < gs) (hn : 0 < n) :
    gs ^ 2 - ((-gs) + n * gs) ^ 2 = n * (2 - n) * gs ^ 2 := by
  ring

end FastElectronsInACrystalRelativistic
